import Mathlib

/-!
# Temperature response of a cooled rectangular die to a cosine heat-flux pattern

A rectangular die conducts heat steadily, with constant isotropic conductivity kk and no internal heat source. Heat enters through the active face at depth zz = 0. The side faces are adiabatic, and the base at zz = dd, where dd is the die thickness, loses heat to a coolant of uniform temperature with heat transfer coefficient hh.

The entering flux density is split into products of cosines along the two sides of the face. For one non-uniform product, ss > 0 is the lateral wavenumber, the root of the sum of the squared wavenumbers along the two sides. The quotient with cosh and sinh of ss·(dd − zz) is the depth profile: the amplitude of the temperature rise above the coolant at depth zz, per unit amplitude of the entering flux density. G is the transfer function, the same ratio at the active face.
-/

open Real

namespace TemperatureResponseOfACooledRectangular

/-- At the active face, −kk times the derivative of the depth profile with respect to zz equals 1. The profile thus carries unit flux amplitude into the die. -/
theorem depth_profile_has_unit_flux_at_active_face (ss dd kk hh : ℝ) (hss : 0 < ss) (hdd : 0 < dd) (hkk : 0 < kk) (hhh : 0 < hh) :
    (-kk) * deriv (fun zz ↦ (kk * ss * cosh (ss * (dd - zz)) + hh * sinh (ss * (dd - zz))) / (kk * ss * (kk * ss * sinh (ss * dd) + hh * cosh (ss * dd)))) 0 = 1 := by
  have hder : HasDerivAt (fun zz ↦ (kk * ss * cosh (ss * (dd - zz)) + hh * sinh (ss * (dd - zz))) / (kk * ss * (kk * ss * sinh (ss * dd) + hh * cosh (ss * dd)))) _ 0 :=
    (((((hasDerivAt_id' _).const_sub dd).const_mul ss).cosh.const_mul (kk * ss)).fun_add ((((hasDerivAt_id' _).const_sub dd).const_mul ss).sinh.const_mul hh)).div_const (kk * ss * (kk * ss * sinh (ss * dd) + hh * cosh (ss * dd)))
  rw [hder.deriv]
  field_simp
  ring

/-- At the base, the conducted flux of the depth profile, −kk times its derivative with respect to zz, equals hh times the profile's value there. -/
theorem depth_profile_satisfies_cooling_condition_at_base (ss dd kk hh : ℝ) (hss : 0 < ss) (hdd : 0 < dd) (hkk : 0 < kk) (hhh : 0 < hh) :
    (-kk) * deriv (fun zz ↦ (kk * ss * cosh (ss * (dd - zz)) + hh * sinh (ss * (dd - zz))) / (kk * ss * (kk * ss * sinh (ss * dd) + hh * cosh (ss * dd)))) dd = hh * ((kk * ss * cosh (ss * (dd - dd)) + hh * sinh (ss * (dd - dd))) / (kk * ss * (kk * ss * sinh (ss * dd) + hh * cosh (ss * dd)))) := by
  have hder : HasDerivAt (fun zz ↦ (kk * ss * cosh (ss * (dd - zz)) + hh * sinh (ss * (dd - zz))) / (kk * ss * (kk * ss * sinh (ss * dd) + hh * cosh (ss * dd)))) _ dd :=
    (((((hasDerivAt_id' _).const_sub dd).const_mul ss).cosh.const_mul (kk * ss)).fun_add ((((hasDerivAt_id' _).const_sub dd).const_mul ss).sinh.const_mul hh)).div_const (kk * ss * (kk * ss * sinh (ss * dd) + hh * cosh (ss * dd)))
  rw [hder.deriv]
  simp
  ring

/-- At zz = 0 the depth profile equals the transfer function G, given in terms of tanh(ss·dd). -/
theorem depth_profile_at_active_face_eq_transfer_function (ss dd kk hh G : ℝ) (hss : 0 < ss) (hdd : 0 < dd) (hkk : 0 < kk) (hhh : 0 < hh)
    (eG : G = (kk * ss + hh * tanh (ss * dd)) / (kk * ss * (hh + kk * ss * tanh (ss * dd)))) :
    (kk * ss * cosh (ss * (dd - 0)) + hh * sinh (ss * (dd - 0))) / (kk * ss * (kk * ss * sinh (ss * dd) + hh * cosh (ss * dd))) = G := by
  subst eG
  simp only [Real.sinh_eq, Real.cosh_eq, Real.tanh_eq_sinh_div_cosh]
  field_simp
  ring

end TemperatureResponseOfACooledRectangular
